import Mathlib

/-!
# Regular-solution film under dimeric anion vapours: mixing energy, chemical potentials and vapour composition

A regular-solution film AC_yD_(1−y) exchanges atoms with an ideal, equilibrated vapour of A, C₂, D₂ and CD at temperature T. Anions occupy their sublattice randomly: y is the C fraction, z the number of nearest anion neighbours, and eCC, eDD, eCD are the pair energies. w is the molar interaction parameter divided by RT; gC, gD are the molar Gibbs energies of pure AC, AD divided by RT; n1, n2 are the amounts of AC, AD in the film. With q = √(p(C₂)/p(D₂)), lam = ln(Kq), where K is the equilibrium constant of AD + ½C₂ ⇌ AC + ½D₂. x is the C fraction among the vapour's anion atoms, and u = x/(1−x). Counting atoms gives u = q(q+b)/(1+bq), where b = ½√Kₘ and Kₘ is the equilibrium constant of C₂ + D₂ ⇌ 2CD.
-/

open Real

namespace RegularSolutionFilmUnderDimericAnion

/-- The pair energy per anion site at random occupation equals a part linear in y plus the mixing part z·y(1−y)·(eCD − (eCC + eDD)/2). -/
theorem pair_energy_splits_into_linear_and_mixing_parts (y eCC eDD eCD z : ℝ) (hy : 0 < y) (hz : 0 < z) :
    z / 2 * (y ^ 2 * eCC + (1 - y) ^ 2 * eDD + 2 * y * (1 - y) * eCD) = z / 2 * (y * eCC + (1 - y) * eDD) + z * y * (1 - y) * (eCD - (eCC + eDD) / 2) := by
  ring

/-- Take the Gibbs energy of film plus vapour reservoir, per mole of film, in units of RT and up to a constant, as y ln y + (1−y) ln(1−y) + wy(1−y) − lam·y. Its value at y exceeds its value at 1−y by lam·(1−2y). -/
theorem gibbs_energy_difference_of_mirror_compositions (y w lam : ℝ) (hy : 0 < y) :
    y * log y + (1 - y) * log (1 - y) + w * y * (1 - y) - lam * y - ((1 - y) * log (1 - y) + (1 - (1 - y)) * log (1 - (1 - y)) + w * (1 - y) * (1 - (1 - y)) - lam * (1 - y)) = lam * (1 - 2 * y) := by
  ring

/-- Without mixed dimers (b = 0), the root q = ½[b(u−1) + √(b²(u−1)² + 4u)] of the atom-counting relation reduces to √u. -/
theorem root_without_mixed_dimers_is_sqrt_atomic_ratio (u : ℝ) (hu : 0 < u) :
    (0 * (u - 1) + √(0 ^ 2 * (u - 1) ^ 2 + 4 * u)) / 2 = √u := by
  norm_num

/-- If C₂, D₂ and CD occur in the random-pairing proportions x², (1−x)² and 2x(1−x), the mass-action quotient p(CD)²/(p(C₂)·p(D₂)) equals 4. -/
theorem random_pairing_gives_mixed_dimer_constant_four (x : ℝ) (hx : 0 < x) (hne : x ^ 2 * (1 - x) ^ 2 ≠ 0) :
    (2 * x * (1 - x)) ^ 2 / (x ^ 2 * (1 - x) ^ 2) = 4 := by
  grind

/-- For random pairing (b = 1), the vapour's atomic ratio q(q+b)/(1+bq) reduces to q, the square root of the ratio of the C₂ and D₂ pressures. -/
theorem random_pairing_atomic_ratio_is_sqrt_pressure_ratio (q : ℝ) (hq : 0 < q) :
    q * (q + 1) / (1 + 1 * q) = q := by
  field_simp
  ring

end RegularSolutionFilmUnderDimericAnion
